import Mathlib

/-!
# Spin-torque switching of a perpendicular macrospin: down-state stability and barrier

A magnet is treated as a single macrospin of fixed moment μ with uniaxial anisotropy along z; u is the z component of its direction. A current polarised along z supplies angular momentum and pushes u towards +1. b is the rate of this supply divided by μ, a quantity in tesla. al is the Gilbert damping constant, and the anisotropy field along z is Bk·u. Without thermal noise, du/dt = γ/(1 + al²) · (al·Bk·u + b)(1 − u²), where γ is the gyromagnetic ratio.

At temperature T, with isotropic thermal agitation that the current leaves unchanged, the stationary density of u is proportional to exp(D·u² + x·u). Here D is the anisotropy barrier at zero current in units of kT, k is the Boltzmann constant, and x = μb/(al·kT). The exponent has its minimum over real u at ustar = −x/(2D).
-/

open Real

namespace SpinTorqueSwitchingOfAPerpendicular

/-- At the down state u = −1, the derivative with respect to u of (al·Bk·u + b)(1 − u²), which is du/dt without its constant prefactor, equals 2(b − al·Bk). -/
theorem deriv_noise_free_rate_at_down_state (b al Bk : ℝ) (hb : 0 < b) (hal : 0 < al) (hBk : 0 < Bk) :
    deriv (fun u ↦ (al * Bk * u + b) * (1 - u ^ 2)) (-1) = 2 * (b - al * Bk) := by
  have hder : HasDerivAt (fun u ↦ (al * Bk * u + b) * (1 - u ^ 2)) _ (-1) :=
    (((hasDerivAt_id' _).const_mul (al * Bk)).add_const b).fun_mul (((hasDerivAt_id' _).fun_pow 2).const_sub 1)
  rw [hder.deriv]
  ring

/-- The exponent D·u² + x·u of the stationary density is larger at the down state u = −1 than at ustar = −x/(2D) by D(1 − x/(2D))², a difference that vanishes at x = 2D. -/
theorem exponent_down_state_sub_exponent_ustar (x D ustar : ℝ) (hx : 0 < x) (hD : 0 < D) (eustar : ustar = (-x) / (2 * D)) :
    D - x - (D * ustar ^ 2 + x * ustar) = D * (1 - x / (2 * D)) ^ 2 := by
  subst eustar
  field_simp
  ring

end SpinTorqueSwitchingOfAPerpendicular
